import Mathlib

/-!
# Observed order and Richardson extrapolation with two error terms

A quantity with limit f* is computed on meshes of spacing h, rh, r²h (r>1), giving f₁, f₂, f₃. Its error is assumed to be Chᵖ+Dhᵐ with m>p. On the finest mesh these terms are u and v, taken positive; a=rᵖ and b=rᵐ. The errors fₖ−f* are e1, e2, e3, and rhog is ρ=(f₃−f₂)/(f₂−f₁). Richardson extrapolation with the observed order ln ρ/ln r gives f_ext=f₁+(f₁−f₂)/(ρ−1); errg is its error f_ext−f*.

In the two single-power fit theorems, no error form is assumed: fs is f₁, d is f₂−f₁, and a is ρ.

The last theorem concerns the dark current of a Ge photodiode, computed by the box method, with generation rate G₀[1+(F/F₀)²] in a linear depletion field F of peak F_m. Here g=(F_m/F₀)², and currents are in units of the current at uniform rate G₀.
-/

open Real

namespace ObservedOrderAndRichardsonExtrapolationWith

/-- With two error terms, the ratio of successive differences is ρ = a + (b − a)(b − 1)v/[(a − 1)u + (b − 1)v]. -/
theorem difference_ratio_with_two_error_terms (u v a b e1 e2 e3 rhog : ℝ) (hu : 0 < u) (hv : 0 < v) (ha : 0 < a) (hb : 0 < b)
    (hne : e2 - e1 ≠ 0) (hne1 : (a - 1) * u + (b - 1) * v ≠ 0) (ee1 : e1 = u + v)
    (ee2 : e2 = a * u + b * v) (ee3 : e3 = a ^ 2 * u + b ^ 2 * v)
    (erhog : rhog = (e3 - e2) / (e2 - e1)) :
    rhog = a + (b - a) * (b - 1) * v / ((a - 1) * u + (b - 1) * v) := by
  subst erhog ee3 ee2 ee1
  grind

/-- The error of the value extrapolated with the observed order is (e₁e₃ − e₂²)/(e₃ − 2e₂ + e₁), in terms of the errors on the three meshes. -/
theorem extrapolation_error_from_mesh_errors (u v a b e1 e2 e3 rhog errg : ℝ) (hu : 0 < u) (hv : 0 < v) (ha : 0 < a) (hb : 0 < b)
    (hne : e2 - e1 ≠ 0) (hne1 : rhog - 1 ≠ 0) (hne2 : e3 - 2 * e2 + e1 ≠ 0)
    (ee1 : e1 = u + v) (ee2 : e2 = a * u + b * v) (ee3 : e3 = a ^ 2 * u + b ^ 2 * v)
    (erhog : rhog = (e3 - e2) / (e2 - e1)) (eerrg : errg = e1 + (e1 - e2) / (rhog - 1)) :
    errg = (e1 * e3 - e2 ^ 2) / (e3 - 2 * e2 + e1) := by
  subst eerrg erhog ee3 ee2 ee1
  grind

/-- With two error terms, the error of the value extrapolated with the observed order is (b − a)²uv/[(a − 1)²u + (b − 1)²v]. -/
theorem extrapolation_error_with_two_error_terms (u v a b e1 e2 e3 rhog errg : ℝ) (hu : 0 < u) (hv : 0 < v) (ha : 0 < a) (hb : 0 < b)
    (hne : e2 - e1 ≠ 0) (hne1 : rhog - 1 ≠ 0) (hne2 : (a - 1) ^ 2 * u + (b - 1) ^ 2 * v ≠ 0)
    (ee1 : e1 = u + v) (ee2 : e2 = a * u + b * v) (ee3 : e3 = a ^ 2 * u + b ^ 2 * v)
    (erhog : rhog = (e3 - e2) / (e2 - e1)) (eerrg : errg = e1 + (e1 - e2) / (rhog - 1)) :
    errg = (b - a) ^ 2 * u * v / ((a - 1) ^ 2 * u + (b - 1) ^ 2 * v) := by
  subst eerrg erhog ee3 ee2 ee1
  grind

/-- For extrapolation with the observed order, the derivative of the error with respect to the second error term v, at v = 0 and fixed u, is (b − a)²/(a − 1)². -/
theorem extrapolation_error_derivative_at_zero_second_term (u a b : ℝ) (hu : 0 < u) (ha : 0 < a) (hb : 0 < b)
    (hne : (a ^ 2 * u + b ^ 2 * 0 - (a * u + b * 0)) / (a * u + b * 0 - (u + 0)) - 1 ≠ 0)
    (hne1 : a * u + b * 0 - (u + 0) ≠ 0) (hne2 : (a - 1) ^ 2 ≠ 0) :
    deriv (fun v ↦ u + v + (u + v - (a * u + b * v)) / ((a ^ 2 * u + b ^ 2 * v - (a * u + b * v)) / (a * u + b * v - (u + v)) - 1)) 0 = (b - a) ^ 2 / (a - 1) ^ 2 := by
  have hder : HasDerivAt (fun v ↦ u + v + (u + v - (a * u + b * v)) / ((a ^ 2 * u + b ^ 2 * v - (a * u + b * v)) / (a * u + b * v - (u + v)) - 1)) _ 0 :=
    ((hasDerivAt_id' _).const_add u).fun_add ((((hasDerivAt_id' _).const_add u).fun_sub (((hasDerivAt_id' _).const_mul b).const_add (a * u))).fun_div ((((((hasDerivAt_id' _).const_mul (b ^ 2)).const_add (a ^ 2 * u)).fun_sub (((hasDerivAt_id' _).const_mul b).const_add (a * u))).fun_div ((((hasDerivAt_id' _).const_mul b).const_add (a * u)).fun_sub ((hasDerivAt_id' _).const_add u)) (by positivity)).sub_const 1) (by positivity))
  rw [hder.deriv]
  grind

/-- Extrapolation with the known order p, which uses a in place of ρ, leaves the error −(b − a)v/(a − 1), independent of the leading term u. -/
theorem known_order_extrapolation_error (u v a b e1 e2 : ℝ) (hu : 0 < u) (hv : 0 < v) (ha : 0 < a) (hb : 0 < b) (hne : a - 1 ≠ 0)
    (ee1 : e1 = u + v) (ee2 : e2 = a * u + b * v) :
    e1 + (e1 - e2) / (a - 1) = (-(b - a)) * v / (a - 1) := by
  subst ee2 ee1
  field_simp
  ring

/-- With w = (f₂ − f₁)/(ρ − 1), the single-power fit f_ext + ρw equals the middle-mesh value f₂ = fs + d. -/
theorem single_power_fit_matches_middle_mesh (fs d a : ℝ) (hfs : 0 < fs) (hd : 0 < d) (ha : 0 < a) (hne : a - 1 ≠ 0) :
    fs - d / (a - 1) + a * d / (a - 1) = fs + d := by
  field_simp
  ring

/-- With w = (f₂ − f₁)/(ρ − 1), the single-power fit f_ext + ρ²w equals the coarsest-mesh value f₃ = fs + d + a·d. -/
theorem single_power_fit_matches_coarsest_mesh (fs d a : ℝ) (hfs : 0 < fs) (hd : 0 < d) (ha : 0 < a) (hne : a - 1 ≠ 0) :
    fs - d / (a - 1) + a ^ 2 * d / (a - 1) = fs + d + a * d := by
  field_simp
  ring

/-- For mesh ratio 2 and error orders 2 and 4, so that a = 4 and b = 16, the ratio of successive differences is 4 + 60v/(u + 5v). -/
theorem difference_ratio_for_orders_two_and_four (u v : ℝ) (hu : 0 < u) (hv : 0 < v) (hne : 4 * u + 16 * v - (u + v) ≠ 0) :
    (4 ^ 2 * u + 16 ^ 2 * v - (4 * u + 16 * v)) / (4 * u + 16 * v - (u + v)) = 4 + 60 * v / (u + 5 * v) := by
  field_simp
  ring

/-- For mesh ratio 2 and error orders 2 and 4, the error of the value extrapolated with the observed order is 16uv/(u + 25v). -/
theorem extrapolation_error_for_orders_two_and_four (u v : ℝ) (hu : 0 < u) (hv : 0 < v)
    (hne : (4 ^ 2 * u + 16 ^ 2 * v - (4 * u + 16 * v)) / (4 * u + 16 * v - (u + v)) - 1 ≠ 0)
    (hne1 : 4 * u + 16 * v - (u + v) ≠ 0) :
    u + v + (u + v - (4 * u + 16 * v)) / ((4 ^ 2 * u + 16 ^ 2 * v - (4 * u + 16 * v)) / (4 * u + 16 * v - (u + v)) - 1) = 16 * u * v / (u + 25 * v) := by
  grind

/-- The four-cell dark current 1 + 11g/32 and the Richardson correction −g/96 from meshes of four, two and one cells add up to the continuum current 1 + g/3. -/
theorem corrected_four_cell_dark_current_equals_continuum_value (g : ℝ) (hg : 0 < g) :
    1 + 11 * g / 32 - g / 96 = 1 + g / 3 := by
  ring

end ObservedOrderAndRichardsonExtrapolationWith
